import Mathlib

/-!
# Biaxial moduli of (100) and (111) grains in cubic films

A grain of a cubic crystal film has the same small strain along every in-plane direction, and its top surface is free of stress. Its elastic constants C11, C12 and C44 are c1, c2 and c4, all taken as positive, and HH = c1 + 2·c2. The biaxial modulus is the in-plane stress divided by the in-plane strain. It is m100 for a grain with its (100) plane parallel to the film and m111 for one with its (111) plane parallel to the film. The formulas for m100 and m111 in terms of the elastic constants are premises.

For a grain under a constant external load, m is its biaxial modulus, s the in-plane stress set by the load, and y the in-plane strain. The energy of grain and load per unit volume of film is m·y² − 2·s·y.
-/

open Real

namespace BiaxialModuliOfAndGrainsIn

/-- The biaxial modulus of the (100) grain equals (C11 − C12)(C11 + 2 C12)/C11. -/
theorem biaxial_modulus_100_factored (c1 c2 HH m100 : ℝ) (hc1 : 0 < c1) (hc2 : 0 < c2) (eHH : HH = c1 + 2 * c2)
    (em100 : m100 = c1 + c2 - 2 * c2 ^ 2 / c1) :
    m100 = (c1 - c2) * HH / c1 := by
  subst em100 eHH
  field_simp
  ring

/-- If C11 ≠ C12 and the biaxial modulus of the (100) grain is nonzero, its reciprocal is the sum of 1/(3(C11 − C12)) and 2/(3(C11 + 2 C12)). -/
theorem reciprocal_biaxial_modulus_100 (c1 c2 HH m100 : ℝ) (hc1 : 0 < c1) (hc2 : 0 < c2) (hne : m100 ≠ 0)
    (hne1 : 3 * (c1 - c2) ≠ 0) (eHH : HH = c1 + 2 * c2)
    (em100 : m100 = c1 + c2 - 2 * c2 ^ 2 / c1) :
    1 / m100 = 1 / (3 * (c1 - c2)) + 2 / (3 * HH) := by
  subst em100 eHH
  grind

/-- The reciprocal of the biaxial modulus of the (111) grain is the sum of 1/(6 C44) and 2/(3(C11 + 2 C12)). -/
theorem reciprocal_biaxial_modulus_111 (c1 c2 c4 HH m111 : ℝ) (hc1 : 0 < c1) (hc2 : 0 < c2) (hc4 : 0 < c4)
    (eHH : HH = c1 + 2 * c2) (em111 : m111 = 6 * c4 * HH / (HH + 4 * c4)) :
    1 / m111 = 1 / (6 * c4) + 2 / (3 * HH) := by
  subst em111 eHH
  field_simp
  ring

/-- The biaxial modulus of the (111) grain minus that of the (100) grain equals (C11 + 2 C12)²(2 C44 − C11 + C12) divided by C11(C11 + 2 C12 + 4 C44). -/
theorem biaxial_modulus_111_sub_100 (c1 c2 c4 HH m100 m111 : ℝ) (hc1 : 0 < c1) (hc2 : 0 < c2) (hc4 : 0 < c4)
    (eHH : HH = c1 + 2 * c2) (em100 : m100 = c1 + c2 - 2 * c2 ^ 2 / c1)
    (em111 : m111 = 6 * c4 * HH / (HH + 4 * c4)) :
    m111 - m100 = HH ^ 2 * (2 * c4 - c1 + c2) / (c1 * (HH + 4 * c4)) := by
  subst em111 em100 eHH
  field_simp
  ring

/-- The derivative of the energy of grain and load with respect to the in-plane strain is zero where the strain equals the stress divided by the biaxial modulus. -/
theorem deriv_energy_with_load_eq_zero (m s : ℝ) (hm : 0 < m) (hs : 0 < s) :
    deriv (fun y ↦ m * y ^ 2 - 2 * s * y) (s / m) = 0 := by
  have hder : HasDerivAt (fun y ↦ m * y ^ 2 - 2 * s * y) _ (s / m) :=
    (((hasDerivAt_id' _).fun_pow 2).const_mul m).fun_sub ((hasDerivAt_id' _).const_mul (2 * s))
  rw [hder.deriv]
  grind

/-- When the in-plane strain equals the stress divided by the biaxial modulus, the energy of grain and load per unit volume of film is minus the squared stress divided by the modulus. -/
theorem energy_with_load_at_strain_s_div_m (m s : ℝ) (hm : 0 < m) (hs : 0 < s) :
    m * (s / m) ^ 2 - 2 * s * (s / m) = (-s ^ 2) / m := by
  field_simp
  ring

end BiaxialModuliOfAndGrainsIn
